import Mathlib

/-!
# Derivatives of the logarithm of the leakage factor of a faulted Schottky contact

A stacking fault crosses the area under a Schottky contact on an n-type semiconductor and lowers the electron barrier there. Current flows by thermionic emission with Boltzmann statistics, in parallel through the faulted and unfaulted areas, which have the same Richardson constant and the same voltage. The leakage factor M = 1 + fr·(exp(de/(kb·te)) − 1) is the current with the fault divided by the current without it, at equal temperature and equal nonzero voltage.

Here fr is the faulted fraction of the contact area, de the barrier lowering (an energy) in the faulted area, te the absolute temperature, kb the Boltzmann constant, be = 1/(kb·te) the inverse thermal energy, and sh the share of the total current that flows through the faulted area. Both fr and de are independent of temperature.
-/

open Real

namespace DerivativesOfTheLogarithmOfThe

/-- The derivative of ln M with respect to the temperature te is −de/(kb·te²) times the share of the total current that flows through the faulted area. -/
theorem deriv_log_leakage_factor_wrt_temperature (fr de te kb : ℝ) (hfr : 0 < fr) (hde : 0 < de) (hte : 0 < te) (hkb : 0 < kb)
    (hne : 1 + fr * (exp (de / (kb * te)) - 1) ≠ 0) :
    deriv (fun te ↦ log (1 + fr * (exp (de / (kb * te)) - 1))) te = (-de) / (kb * te ^ 2) * fr * exp (de / (kb * te)) / (1 + fr * (exp (de / (kb * te)) - 1)) := by
  have hder : HasDerivAt (fun te ↦ log (1 + fr * (exp (de / (kb * te)) - 1))) _ te :=
    (((((hasDerivAt_const _ de).fun_div ((hasDerivAt_id' _).const_mul kb) (by positivity)).exp.sub_const 1).const_mul fr).const_add 1).log hne
  rw [hder.deriv]
  field_simp
  ring

/-- The derivative of ln M with respect to the inverse thermal energy be is the barrier lowering de times the current share sh of the faulted area. -/
theorem deriv_log_leakage_factor_wrt_inverse_thermal_energy (fr de be sh : ℝ) (hfr : 0 < fr) (hde : 0 < de) (hbe : 0 < be)
    (hne : 1 + fr * (exp (be * de) - 1) ≠ 0)
    (esh : sh = fr * exp (be * de) / (1 + fr * (exp (be * de) - 1))) :
    deriv (fun be ↦ log (1 + fr * (exp (be * de) - 1))) be = de * sh := by
  subst esh
  have hder : HasDerivAt (fun be ↦ log (1 + fr * (exp (be * de) - 1))) _ be :=
    (((((hasDerivAt_id' _).mul_const de).exp.sub_const 1).const_mul fr).const_add 1).log hne
  rw [hder.deriv]
  ring

end DerivativesOfTheLogarithmOfThe
